import Mathlib

/-!
# Self-force of a charge sheet on a one-dimensional mesh with unequal cells

A sheet of charge s per area lies at fraction w (assumed positive) from the left node of a cell of width d, whose left and right neighbours have widths dL and dR. Its left and right nodes receive the charges (1−w)s and ws. The permittivity ε is uniform, and the sheet's far fields are equal and opposite. The resulting node potentials, divided by s/ε and taken as premises, are pm, p0, p1, p2 from left to right; p0 and p1 belong to the sheet's cell. The self-field is interpolated from this cell's two node fields with weights 1−w and w; the self-force per area is s times it. With a = d/(d+dL) and b = d/(d+dR), define G = 2w − 1 + 2a(1−w)² − 2bw². Where two uniform meshes join, u is the cell width on the left (contact) and v on the right (channel).
-/

open Real

namespace SelfForceOfAChargeSheet

/-- If each node field is the potential of the left neighbouring node minus that of the right one, divided by their distance, the interpolated self-field of the sheet is G/2 in units of s/ε. -/
theorem self_field_with_central_difference_node_fields (w d dL dR a b G p0 p1 p2 pm : ℝ) (hw : 0 < w) (hd : 0 < d) (hdL : 0 < dL) (hdR : 0 < dR)
    (ea : a = d / (d + dL)) (eb : b = d / (d + dR))
    (eG : G = 2 * w - 1 + 2 * a * (1 - w) ^ 2 - 2 * b * w ^ 2) (ep0 : p0 = (-w) * d / 2)
    (ep1 : p1 = (-(1 - w)) * d / 2) (ep2 : p2 = (-((1 - w) * (d + dR) + w * dR)) / 2)
    (epm : pm = (-((1 - w) * dL + w * (dL + d))) / 2) :
    (1 - w) * (pm - p1) / (dL + d) + w * (p0 - p2) / (d + dR) = G / 2 := by
  subst epm ep2 ep1 ep0 eG eb ea
  field_simp
  ring

/-- In a cell of width u with a left neighbour of width u and a right neighbour of width v, the factor G equals −w²(u−v)/(u+v). -/
theorem self_force_factor_in_last_contact_cell (w u v : ℝ) (hw : 0 < w) (hu : 0 < u) (hv : 0 < v) :
    2 * w - 1 + 2 * (u / (u + u)) * (1 - w) ^ 2 - 2 * (u / (u + v)) * w ^ 2 = (-(u - v)) / (u + v) * w ^ 2 := by
  field_simp
  ring

/-- In a cell of width v with a left neighbour of width u and a right neighbour of width v, the factor G equals −(1−w)²(u−v)/(u+v). -/
theorem self_force_factor_in_first_channel_cell (w u v : ℝ) (hw : 0 < w) (hu : 0 < u) (hv : 0 < v) :
    2 * w - 1 + 2 * (v / (v + u)) * (1 - w) ^ 2 - 2 * (v / (v + v)) * w ^ 2 = (-(u - v)) / (u + v) * (1 - w) ^ 2 := by
  field_simp
  ring

/-- If each node field is the plain mean of the fields in the two adjacent cells, each being the potential drop across the cell divided by its width, the interpolated self-field is zero for all positive widths dL, d and dR. -/
theorem self_field_vanishes_with_plain_mean_of_cell_fields (w d dL dR p0 p1 p2 pm : ℝ) (hw : 0 < w) (hd : 0 < d) (hdL : 0 < dL) (hdR : 0 < dR)
    (ep0 : p0 = (-w) * d / 2) (ep1 : p1 = (-(1 - w)) * d / 2)
    (ep2 : p2 = (-((1 - w) * (d + dR) + w * dR)) / 2)
    (epm : pm = (-((1 - w) * dL + w * (dL + d))) / 2) :
    (1 - w) * ((pm - p0) / dL + (p0 - p1) / d) / 2 + w * ((p0 - p1) / d + (p1 - p2) / dR) / 2 = 0 := by
  subst epm ep2 ep1 ep0
  field_simp
  ring

end SelfForceOfAChargeSheet
